import Mathlib

/-!
# Absorption of amplifier glow guided in a silicon layer

An output amplifier launches photons into a silicon layer with parallel faces that guides them sideways. Seen from above, the amplifier is a point, the photons travel from it in straight lines, and all in-plane directions are equally likely. Photons are lost only by absorption in the silicon; scattering, leakage through the faces and reflection from the chip edge are excluded.

Q is the mean number of guided photons launched per second, and r is the in-plane distance from the amplifier. al is the absorption probability per unit in-plane distance, in the limit of a short distance, and is the same everywhere and for every guided photon. Q exp(−al·r) is the number of photons per second that cross the circle of radius r. g = Q·al·exp(−al·r)/(2πr) is the number absorbed per second and per unit area of the layer, seen from above, at distance r.
-/

open Real

namespace AbsorptionOfAmplifierGlowGuidedIn

/-- The decrease of the photon crossing rate Q exp(−al·r) per unit distance, divided by the circumference 2πr, equals the areal absorption rate g. -/
theorem areal_absorption_rate_eq_crossing_rate_loss_div_circumference (r al Q g : ℝ) (hr : 0 < r) (hal : 0 < al) (hQ : 0 < Q)
    (eg : g = Q * al * exp ((-al) * r) / (2 * π * r)) :
    (-deriv (fun r ↦ Q * exp ((-al) * r)) r) / (2 * π * r) = g := by
  subst eg
  have hder : HasDerivAt (fun r ↦ Q * exp ((-al) * r)) _ r :=
    ((hasDerivAt_id' _).const_mul (-al)).exp.const_mul Q
  rw [hder.deriv]
  ring

/-- At fixed Q and r, the ratio of the relative change of the areal absorption rate to a small relative change of al is 1 − al·r, in the limit of small changes. -/
theorem relative_sensitivity_of_areal_absorption_rate_to_absorption_coefficient (r al Q g : ℝ) (hr : 0 < r) (hal : 0 < al) (hQ : 0 < Q)
    (eg : g = Q * al * exp ((-al) * r) / (2 * π * r)) :
    al * deriv (fun al ↦ Q * al * exp ((-al) * r) / (2 * π * r)) al / g = 1 - al * r := by
  subst eg
  have hder : HasDerivAt (fun al ↦ Q * al * exp ((-al) * r) / (2 * π * r)) _ al :=
    (((hasDerivAt_id' _).const_mul Q).fun_mul ((hasDerivAt_id' _).fun_neg.mul_const r).exp).div_const (2 * π * r)
  rw [hder.deriv]
  field_simp
  ring

/-- The derivative of the areal absorption rate with respect to the distance r, divided by the rate itself, is −al − 1/r. -/
theorem relative_slope_of_areal_absorption_rate_with_distance (r al Q g : ℝ) (hr : 0 < r) (hal : 0 < al) (hQ : 0 < Q)
    (eg : g = Q * al * exp ((-al) * r) / (2 * π * r)) :
    deriv (fun r ↦ Q * al * exp ((-al) * r) / (2 * π * r)) r / g = (-al) - 1 / r := by
  subst eg
  have hder : HasDerivAt (fun r ↦ Q * al * exp ((-al) * r) / (2 * π * r)) _ r :=
    (((hasDerivAt_id' _).const_mul (-al)).exp.const_mul (Q * al)).fun_div ((hasDerivAt_id' _).const_mul (2 * π)) (by positivity)
  rw [hder.deriv]
  field_simp

end AbsorptionOfAmplifierGlowGuidedIn
